import Mathlib

/-!
# Depth profile of ultraviolet bond scission in an absorbing film

Ultraviolet light breaks Si–CH₃ bonds in a porous organosilicate film. The premises are Beer–Lambert attenuation with a fixed absorption coefficient aa, no scattering or substrate reflection, and irreversible scission at a rate equal to the cross section s times the local photon flux. The surviving bond fraction is then exp(−uu), where the local dose uu is s times the local fluence. The entering flux Φ is constant, tt is the exposure time and xs the depth. In the rate equation kk is sΦ; in the front speed kk is instead the time (ln 2)/(sΦ) at which surface survival reaches one half. DD is the surface dose, s times the entering fluence, and zz is the optical depth aa·xs. The last theorem relaxes fixed absorption: a fraction bb of the initial absorption disappears in proportion to the bonds broken.
-/

open Real

namespace DepthProfileOfUltravioletBondScission

/-- At fixed depth xs, the time derivative of the surviving fraction exp(−kk·tt·exp(−aa·xs)) equals that fraction times −kk·exp(−aa·xs), the negative of the local scission rate per bond. Here kk = sΦ. -/
theorem survival_satisfies_rate_equation (xs aa kk tt : ℝ) (hxs : 0 < xs) (haa : 0 < aa) (hkk : 0 < kk) (htt : 0 < tt) :
    deriv (fun tt ↦ exp ((-kk) * tt * exp ((-aa) * xs))) tt = (-kk) * exp ((-aa) * xs) * exp ((-kk) * tt * exp ((-aa) * xs)) := by
  have hder : HasDerivAt (fun tt ↦ exp ((-kk) * tt * exp ((-aa) * xs))) _ tt :=
    (((hasDerivAt_id' _).const_mul (-kk)).mul_const (exp ((-aa) * xs))).exp
  rw [hder.deriv]
  ring

/-- The half-survival depth ln(tt/kk)/aa has the time derivative 1/(aa·tt), which does not depend on the threshold time kk. -/
theorem half_survival_front_speed (aa kk tt : ℝ) (haa : 0 < aa) (hkk : 0 < kk) (htt : 0 < tt) :
    deriv (fun tt ↦ log (tt / kk) / aa) tt = 1 / (aa * tt) := by
  have hder : HasDerivAt (fun tt ↦ log (tt / kk) / aa) _ tt :=
    (((hasDerivAt_id' _).div_const kk).log (by positivity)).div_const aa
  rw [hder.deriv]
  field_simp

/-- The derivative of the survival profile exp(−DD·exp(−zz)) with respect to the optical depth zz is DD·exp(−DD) at the surface, zz = 0. -/
theorem survival_slope_at_surface (DD : ℝ) (hDD : 0 < DD) :
    deriv (fun zz ↦ exp ((-DD) * exp (-zz))) 0 = DD * exp (-DD) := by
  have hder : HasDerivAt (fun zz ↦ exp ((-DD) * exp (-zz))) _ 0 :=
    ((hasDerivAt_id' _).fun_neg.exp.const_mul (-DD)).exp
  rw [hder.deriv]
  simp
  ring

/-- The expression (1 − bb)·uu + bb·(1 − exp(−uu)), the fall of the local dose per unit optical depth when scission reduces the absorption, equals uu·(1 − bb·q) with q = 1 − (1 − exp(−uu))/uu. -/
theorem dose_attenuation_with_bleaching_factors (uu bb : ℝ) (huu : 0 < uu) (hbb : 0 < bb) :
    (1 - bb) * uu + bb * (1 - exp (-uu)) = uu * (1 - bb * (1 - (1 - exp (-uu)) / uu)) := by
  field_simp
  ring

end DepthProfileOfUltravioletBondScission
